import Mathlib

/-!
# Heated resist film with a finite thermal contact: steady profile and cooling mode at the base

A resist film of thickness hx lies on copper held at a fixed temperature. Heat flows only along the film normal z, from the base z = 0 to the insulated free surface z = hx. The film has thermal conductivity kx and is heated uniformly with power per volume gx. The contact with the copper has conductance per area Gx and stores no heat. Material properties do not depend on temperature. With θ the temperature rise above the copper, the contact condition at the base is kx·θ′(0) = Gx·θ(0), where the prime denotes d/dz. With the heating off, a cooling mode has the spatial shape cos(u·(1 − z/hx)), where the dimensionless number u is the mode's wavenumber times hx. The quantities hx, kx, gx, Gx and u are positive.
-/

open Real

namespace HeatedResistFilmWithAFinite

/-- For the steady profile θ(z) = gx·hx/Gx + gx·(hx·z − z²/2)/kx, the downward conductive flux at the base, kx·θ′(0), equals the flux through the contact, Gx·θ(0). -/
theorem steady_profile_satisfies_contact_condition (hx kx gx Gx : ℝ) (hhx : 0 < hx) (hkx : 0 < kx) (hgx : 0 < gx) (hGx : 0 < Gx) :
    kx * deriv (fun z ↦ gx * hx / Gx + gx * (hx * z - z ^ 2 / 2) / kx) 0 - Gx * (gx * hx / Gx + gx * (hx * 0 - 0 ^ 2 / 2) / kx) = 0 := by
  have hder : HasDerivAt (fun z ↦ gx * hx / Gx + gx * (hx * z - z ^ 2 / 2) / kx) _ 0 :=
    (((((hasDerivAt_id' _).const_mul hx).fun_sub (((hasDerivAt_id' _).fun_pow 2).div_const 2)).const_mul gx).div_const kx).const_add (gx * hx / Gx)
  rw [hder.deriv]
  field_simp
  ring

/-- The derivative with respect to z of the mode shape cos(u·(1 − z/hx)) at the base z = 0 is u·sin(u)/hx. -/
theorem cooling_mode_slope_at_base (u hx : ℝ) (hu : 0 < u) (hhx : 0 < hx) :
    deriv (fun z ↦ cos (u * (1 - z / hx))) 0 = u * sin u / hx := by
  have hder : HasDerivAt (fun z ↦ cos (u * (1 - z / hx))) _ 0 :=
    ((((hasDerivAt_id' _).div_const hx).const_sub 1).const_mul u).cos
  rw [hder.deriv]
  ring

end HeatedResistFilmWithAFinite
